import Mathlib

/-!
# Moments and second-order energy of a one-mode anharmonic oscillator

One vibrational mode with harmonic wavenumber ω has the Hamiltonian H/ω = (p² + q²)/2 + λ·c3·q³ + λ²·c4·q⁴ + λ³·c5·q⁵ + …, with dimensionless q, p and [q,p] = i. For level v, n = v + 1/2, and the reduced energy is ε = E/ω = n + λ²·en2 + …. The symbol Xkj is the coefficient of λʲ in the moment ⟨qᵏ⟩: X20, X40, X60 are harmonic moments, X11, X31, X51 are of first order, X22 of second order and X13 of third order.

The hypotheses are instances of the moment recursion that follows from the Schrödinger equation, and the Hellmann–Feynman relation 2·en2 = c3·X31 + 2·c4·X40. Contour quantisation gives n = ε + λ²(al·ε² + ka) + …, and its values of al and ka are also taken as hypotheses. The theorems prove the algebra that follows from these relations.
-/

open Real

namespace MomentsAndSecondOrderEnergyOf

/-- The moment recursion at order zero gives the harmonic value of ⟨q⁶⟩ as (5/2)n³ + (25/8)n. -/
theorem harmonic_sixth_moment (n X20 X40 X60 : ℝ) (hn : 0 < n) (eX20 : X20 = n)
    (eX40 : X40 = (6 * n * X20 + 3 / 2) / 4) (eX60 : X60 = (10 * n * X40 + 15 * X20) / 6) :
    X60 = 5 / 2 * n ^ 3 + 25 / 8 * n := by
  subst eX60 eX40 eX20
  ring

/-- The moment recursion gives the coefficient of λ in ⟨q³⟩ as −c3·((15/2)n² + 7/8). -/
theorem third_moment_first_order (n c3 X20 X11 X40 X31 : ℝ) (hn : 0 < n) (eX20 : X20 = n) (eX11 : X11 = (-3) * c3 * X20)
    (eX40 : X40 = (6 * n * X20 + 3 / 2) / 4) (eX31 : X31 = (4 * n * X11 - 7 * c3 * X40) / 3) :
    X31 = (-c3) * (15 / 2 * n ^ 2 + 7 / 8) := by
  subst eX31 eX40 eX11 eX20
  ring

/-- The moment recursion gives the coefficient of λ in ⟨q⁵⟩ as −c3·((35/2)n³ + (95/8)n). -/
theorem fifth_moment_first_order (n c3 X20 X11 X40 X31 X60 X51 : ℝ) (hn : 0 < n) (eX20 : X20 = n)
    (eX11 : X11 = (-3) * c3 * X20) (eX40 : X40 = (6 * n * X20 + 3 / 2) / 4)
    (eX31 : X31 = (4 * n * X11 - 7 * c3 * X40) / 3)
    (eX60 : X60 = (10 * n * X40 + 15 * X20) / 6)
    (eX51 : X51 = (8 * n * X31 + 6 * X11 - 11 * c3 * X60) / 5) :
    X51 = (-c3) * (35 / 2 * n ^ 3 + 95 / 8 * n) := by
  subst eX51 eX60 eX31 eX40 eX11 eX20
  ring

/-- The moment recursion, with en2 from the Hellmann–Feynman relation, gives the coefficient of λ² in ⟨q²⟩ as c3²·(15n² + 7/4) − c4·(3n² + 3/4). -/
theorem second_moment_second_order (n c3 c4 X20 X11 X40 X31 en2 X22 : ℝ) (hn : 0 < n) (eX20 : X20 = n)
    (eX11 : X11 = (-3) * c3 * X20) (eX40 : X40 = (6 * n * X20 + 3 / 2) / 4)
    (eX31 : X31 = (4 * n * X11 - 7 * c3 * X40) / 3)
    (een2 : en2 = (c3 * X31 + 2 * c4 * X40) / 2)
    (eX22 : X22 = (2 * en2 - 5 * c3 * X31 - 6 * c4 * X40) / 2) :
    X22 = c3 ^ 2 * (15 * n ^ 2 + 7 / 4) - c4 * (3 * n ^ 2 + 3 / 4) := by
  subst eX22 een2 eX31 eX40 eX11 eX20
  ring

/-- The moment recursion and the Hellmann–Feynman relation give the coefficient of λ³ in the mean displacement ⟨q⟩ as −c3³·(45n² + 21/4) + c3·c4·(39n² + 23/4) − c5·((15/2)n² + 15/8). -/
theorem mean_displacement_third_order (n c3 c4 c5 X20 X11 X40 X31 en2 X22 X13 : ℝ) (hn : 0 < n) (eX20 : X20 = n)
    (eX11 : X11 = (-3) * c3 * X20) (eX40 : X40 = (6 * n * X20 + 3 / 2) / 4)
    (eX31 : X31 = (4 * n * X11 - 7 * c3 * X40) / 3)
    (een2 : en2 = (c3 * X31 + 2 * c4 * X40) / 2)
    (eX22 : X22 = (2 * en2 - 5 * c3 * X31 - 6 * c4 * X40) / 2)
    (eX13 : X13 = (-3) * c3 * X22 - 4 * c4 * X31 - 5 * c5 * X40) :
    X13 = (-c3 ^ 3) * (45 * n ^ 2 + 21 / 4) + c3 * c4 * (39 * n ^ 2 + 23 / 4) - c5 * (15 / 2 * n ^ 2 + 15 / 8) := by
  subst eX13 eX22 een2 eX31 eX40 eX11 eX20
  ring

/-- With al = (15/4)c3² − (3/2)c4 and ka = (7/16)c3² − (3/8)c4, the second-order energy coefficient −(al·n² + ka) of contour quantisation equals the coefficient en2 obtained from the moments and the Hellmann–Feynman relation. -/
theorem contour_and_moment_second_order_energies_agree (n c3 c4 al X20 X11 X40 X31 en2 ka : ℝ) (hn : 0 < n)
    (eal : al = 15 / 4 * c3 ^ 2 - 3 / 2 * c4) (eX20 : X20 = n) (eX11 : X11 = (-3) * c3 * X20)
    (eX40 : X40 = (6 * n * X20 + 3 / 2) / 4) (eX31 : X31 = (4 * n * X11 - 7 * c3 * X40) / 3)
    (een2 : en2 = (c3 * X31 + 2 * c4 * X40) / 2) (eka : ka = 7 / 16 * c3 ^ 2 - 3 / 8 * c4) :
    -(al * n ^ 2 + ka) = en2 := by
  subst eka een2 eX31 eX40 eX11 eX20 eal
  ring

end MomentsAndSecondOrderEnergyOf
